import Mathlib

/-!
# Adatom diffusion and the elongation rate of a nanowire fed by its sidewalls

A cylindrical III–V nanowire of radius Rs and length Ls gains group-III adatoms on its sidewall at rate Js per unit area. They diffuse (coefficient Ds, diffusion length ls) and desorb (lifetime taus = ls²/Ds). The base, at height z = 0, reflects them. The tip absorbs them, each adding crystal volume Os. The quasi-steady adatom density is taken as n₀ = Js·(ls²/Ds)·[1 − cosh(z/ls)/cosh(Ls/ls)].

Further, jzero is the tip flux per unit rim length, rate the elongation rate dLs/dt, x = Ls/ls the reduced length, and ks the rate constant 2·Os·Js/Rs. The fraction of atoms supplied at z that reach the tip is ps, and gcorr = −∂n₀/∂t is the source term for the first correction to n₀. In the last theorem, z is in units of ls, ts is time in units of 1/ks, and es = ks·taus.
-/

open Real

namespace AdatomDiffusionAndTheElongationRate

/-- The density n₀ has zero derivative with respect to z at z = 0, which is the condition for a reflecting base. -/
theorem density_slope_vanishes_at_base (Ls ls Ds Js : ℝ) (hLs : 0 < Ls) (hls : 0 < ls) (hDs : 0 < Ds) (hJs : 0 < Js) :
    deriv (fun z ↦ Js * (ls ^ 2 / Ds) * (1 - cosh (z / ls) / cosh (Ls / ls))) 0 = 0 := by
  have hder : HasDerivAt (fun z ↦ Js * (ls ^ 2 / Ds) * (1 - cosh (z / ls) / cosh (Ls / ls))) _ 0 :=
    ((((hasDerivAt_id' _).div_const ls).cosh.div_const (cosh (Ls / ls))).const_sub 1).const_mul (Js * (ls ^ 2 / Ds))
  rw [hder.deriv]
  norm_num

/-- The density n₀ is zero at z = Ls, which is the condition for a perfect sink at the tip. -/
theorem density_vanishes_at_tip (Ls ls Ds Js : ℝ) (hLs : 0 < Ls) (hls : 0 < ls) (hDs : 0 < Ds) (hJs : 0 < Js) :
    Js * (ls ^ 2 / Ds) * (1 - cosh (Ls / ls) / cosh (Ls / ls)) = 0 := by
  field_simp
  ring

/-- The diffusive flux −Ds·∂n₀/∂z at the tip equals the supply Js times the collection length ls·tanh(Ls/ls). -/
theorem tip_flux_eq_supply_mul_collection_length (Ls ls Ds Js jzero : ℝ) (hLs : 0 < Ls) (hls : 0 < ls) (hDs : 0 < Ds) (hJs : 0 < Js)
    (ejzero : jzero = (-Ds) * deriv (fun z ↦ Js * (ls ^ 2 / Ds) * (1 - cosh (z / ls) / cosh (Ls / ls))) Ls) :
    jzero = Js * ls * tanh (Ls / ls) := by
  subst ejzero
  have hder : HasDerivAt (fun z ↦ Js * (ls ^ 2 / Ds) * (1 - cosh (z / ls) / cosh (Ls / ls))) _ Ls :=
    ((((hasDerivAt_id' _).div_const ls).cosh.div_const (cosh (Ls / ls))).const_sub 1).const_mul (Js * (ls ^ 2 / Ds))
  rw [hder.deriv]
  rw [Real.tanh_eq_sinh_div_cosh]
  field_simp

/-- If the diffusive flux of n₀ at the tip enters along the rim 2π·Rs and each atom adds the volume Os over the cross-section π·Rs², the elongation rate is (2·Os·Js·ls/Rs)·tanh(Ls/ls). -/
theorem elongation_rate_eq_tanh_law (Ls ls Ds Js Os Rs jzero rate : ℝ) (hLs : 0 < Ls) (hls : 0 < ls) (hDs : 0 < Ds)
    (hJs : 0 < Js) (hOs : 0 < Os) (hRs : 0 < Rs)
    (ejzero : jzero = (-Ds) * deriv (fun z ↦ Js * (ls ^ 2 / Ds) * (1 - cosh (z / ls) / cosh (Ls / ls))) Ls)
    (erate : rate = Os * 2 * π * Rs * jzero / (π * Rs ^ 2)) :
    rate = 2 * Os * Js * ls / Rs * tanh (Ls / ls) := by
  subst erate ejzero
  have hder : HasDerivAt (fun z ↦ Js * (ls ^ 2 / Ds) * (1 - cosh (z / ls) / cosh (Ls / ls))) _ Ls :=
    ((((hasDerivAt_id' _).div_const ls).cosh.div_const (cosh (Ls / ls))).const_sub 1).const_mul (Js * (ls ^ 2 / Ds))
  rw [hder.deriv]
  rw [Real.tanh_eq_sinh_div_cosh]
  field_simp

/-- For a positive reduced length x, the derivative of ln(sinh x) with respect to x is 1/tanh x. -/
theorem deriv_log_sinh_eq_inv_tanh (x : ℝ) (hx : 0 < x) :
    deriv (fun x ↦ log (sinh x)) x = 1 / tanh x := by
  have hder : HasDerivAt (fun x ↦ log (sinh x)) _ x :=
    (hasDerivAt_id' _).sinh.log (by positivity)
  rw [hder.deriv]
  rw [Real.tanh_eq_sinh_div_cosh]
  field_simp

/-- The source gcorr, formed as −∂n₀/∂Ls times the elongation rate ks·ls·tanh(Ls/ls), equals −ks·taus·Js·ps·tanh²(Ls/ls), where ps = cosh(z/ls)/cosh(Ls/ls). -/
theorem correction_source_closed_form (z Ls ls Ds Js ks gcorr ps taus : ℝ) (hz : 0 < z) (hLs : 0 < Ls) (hls : 0 < ls)
    (hDs : 0 < Ds) (hJs : 0 < Js) (hks : 0 < ks)
    (egcorr : gcorr = (-deriv (fun Ls ↦ Js * (ls ^ 2 / Ds) * (1 - cosh (z / ls) / cosh (Ls / ls))) Ls) * ks * ls * tanh (Ls / ls))
    (eps : ps = cosh (z / ls) / cosh (Ls / ls)) (etaus : taus = ls ^ 2 / Ds) :
    gcorr = (-ks) * taus * Js * ps * (tanh (Ls / ls)) ^ 2 := by
  subst etaus eps egcorr
  have hder : HasDerivAt (fun Ls ↦ Js * (ls ^ 2 / Ds) * (1 - cosh (z / ls) / cosh (Ls / ls))) _ Ls :=
    (((hasDerivAt_const _ (cosh (z / ls))).fun_div ((hasDerivAt_id' _).div_const ls).cosh (by positivity)).const_sub 1).const_mul (Js * (ls ^ 2 / Ds))
  rw [hder.deriv]
  simp only [Real.sinh_eq, Real.cosh_eq, Real.tanh_eq_sinh_div_cosh]
  field_simp
  ring

/-- For the travelling profile 1 − exp[(z − ts/√(1 + es))/√(1 + es)], minus the derivative with respect to z at the front z = ts/√(1 + es) equals 1/√(1 + es). -/
theorem travelling_exponential_profile_slope_at_front (ts es : ℝ) (hts : 0 < ts) (hes : 0 < es) :
    -deriv (fun z ↦ 1 - exp ((z - ts / √(1 + es)) / √(1 + es))) (ts / √(1 + es)) = 1 / √(1 + es) := by
  have hder : HasDerivAt (fun z ↦ 1 - exp ((z - ts / √(1 + es)) / √(1 + es))) _ (ts / √(1 + es)) :=
    (((hasDerivAt_id' _).sub_const (ts / √(1 + es))).div_const (√(1 + es))).exp.const_sub 1
  rw [hder.deriv]
  norm_num

end AdatomDiffusionAndTheElongationRate
